import Mathlib

/-!
# Phase fractions from Rietveld scale factors in a two-phase film

A fully crystalline film is a homogeneous mixture of phases a and b with randomly oriented crystallites. It is measured in a symmetric θ–2θ X-ray scan, with kinematic scattering, sharp lines and the same attenuation for both phases. The wavelength is lam, the scattering angle 2θ is tt, and the scattering vector has magnitude q = (4π/lam)·sin(tt/2).

For phase a, wa is the mass and ca the volume of the phase per unit volume of film, za the number of formula units per cell, ma the mass of one formula unit, va the cell volume and sa = K·ca/va² the Rietveld scale factor; likewise for b. The constant K is common to both phases.

For two polymorphs of one compound (ma = mb), rr = sb/sa and kk = zb·vb/(za·va).
-/

open Real

namespace PhaseFractionsFromRietveldScaleFactors

/-- The factor 2π²/q² of the orientation-averaged line intensity, divided by the derivative of q with respect to the scattering angle 2θ, equals lam³/(16π sin²θ cos θ). -/
theorem lorentz_factor_from_powder_average (lam tt : ℝ) (hlam : 0 < lam) (htt : 0 < tt)
    (hne : (4 * π / lam * sin (tt / 2)) ^ 2 * deriv (fun tt ↦ 4 * π / lam * sin (tt / 2)) tt ≠ 0)
    (hne1 : 16 * π * (sin (tt / 2)) ^ 2 * cos (tt / 2) ≠ 0) :
    2 * π ^ 2 / ((4 * π / lam * sin (tt / 2)) ^ 2 * deriv (fun tt ↦ 4 * π / lam * sin (tt / 2)) tt) = lam ^ 3 / (16 * π * (sin (tt / 2)) ^ 2 * cos (tt / 2)) := by
  have hder : HasDerivAt (fun tt ↦ 4 * π / lam * sin (tt / 2)) _ tt :=
    ((hasDerivAt_id' _).div_const 2).sin.const_mul (4 * π / lam)
  rw [hder.deriv]
  field_simp
  ring

/-- In a two-phase film, the products of scale factor and squared cell volume give the volume fraction of phase a. -/
theorem volume_fraction_from_scale_factors (wa wb za zb ma mb va vb K ca cb sa sb : ℝ) (hwa : 0 < wa) (hwb : 0 < wb) (hza : 0 < za)
    (hzb : 0 < zb) (hma : 0 < ma) (hmb : 0 < mb) (hva : 0 < va) (hvb : 0 < vb) (hK : 0 < K)
    (eca : ca = wa / (za * ma / va)) (ecb : cb = wb / (zb * mb / vb))
    (esa : sa = K * ca / va ^ 2) (esb : sb = K * cb / vb ^ 2) :
    sa * va ^ 2 / (sa * va ^ 2 + sb * vb ^ 2) = ca / (ca + cb) := by
  subst esb esa ecb eca
  field_simp

/-- In a two-phase film, the products of scale factor, formula units per cell, formula mass and cell volume give the weight fraction of phase a. -/
theorem weight_fraction_from_scale_factors (wa wb za zb ma mb va vb K ca sa cb sb : ℝ) (hwa : 0 < wa) (hwb : 0 < wb) (hza : 0 < za)
    (hzb : 0 < zb) (hma : 0 < ma) (hmb : 0 < mb) (hva : 0 < va) (hvb : 0 < vb) (hK : 0 < K)
    (eca : ca = wa / (za * ma / va)) (esa : sa = K * ca / va ^ 2)
    (ecb : cb = wb / (zb * mb / vb)) (esb : sb = K * cb / vb ^ 2) :
    sa * za * ma * va / (sa * za * ma * va + sb * zb * mb * vb) = wa / (wa + wb) := by
  subst esb ecb esa eca
  field_simp

/-- For two polymorphs, the derivative of the weight fraction of b with respect to the scale-factor ratio rr, multiplied by rr, equals the product of the two weight fractions. -/
theorem weight_fraction_sensitivity_to_scale_factor_ratio (kk rr : ℝ) (hkk : 0 < kk) (hrr : 0 < rr) :
    rr * deriv (fun rr ↦ kk * rr / (1 + kk * rr)) rr = kk * rr / (1 + kk * rr) * (1 / (1 + kk * rr)) := by
  have hder : HasDerivAt (fun rr ↦ kk * rr / (1 + kk * rr)) _ rr :=
    ((hasDerivAt_id' _).const_mul kk).fun_div (((hasDerivAt_id' _).const_mul kk).const_add 1) (by positivity)
  rw [hder.deriv]
  field_simp
  ring

end PhaseFractionsFromRietveldScaleFactors
